import Mathlib

/-!
# Current and conductance of a breakdown path with split bias

A hard breakdown path between a source and a collector contact conducts through one spin-degenerate subband. Electrons cross elastically and without interactions, with transmission 1 above a sharp subband edge and 0 below it. The edge stays fixed at a depth D > 0 below the equilibrium Fermi level. A bias V ≥ 0 raises the source level by b·eV and lowers the collector level by (1 − b)·eV, where e is the elementary charge.

In the theorems, bs is the split b, ds is D/ε and us is eV/ε, with ε an energy unit. At zero temperature ε is any fixed energy; at temperature T > 0 it is k_BT, with both contacts at T. Currents are in units of (2e/h)·ε, and differential conductances dI/dV in units of 2e²/h.
-/

open Real

namespace CurrentAndConductanceOfABreakdown

/-- At the bias where the collector level reaches the subband edge, the zero-temperature current expressions for the ranges above and below this threshold have the same value. -/
theorem current_branches_agree_at_threshold (bs ds : ℝ) (hbs : 0 < bs) (hds : 0 < ds) (hne : 1 - bs ≠ 0) :
    ds + bs * ds / (1 - bs) = ds / (1 - bs) := by
  field_simp
  ring

/-- The derivative of the thermal current with respect to bias is the sum of the two contacts' Fermi occupations at the subband edge, weighted with bs for the source and 1 − bs for the collector. -/
theorem differential_conductance_of_thermal_current (bs ds us : ℝ) (hbs : 0 < bs) (hds : 0 < ds) (hus : 0 < us) :
    deriv (fun us ↦ log (1 + exp (ds + bs * us)) - log (1 + exp (ds - (1 - bs) * us))) us = bs / (1 + exp (-(ds + bs * us))) + (1 - bs) / (1 + exp (-(ds - (1 - bs) * us))) := by
  have hder : HasDerivAt (fun us ↦ log (1 + exp (ds + bs * us)) - log (1 + exp (ds - (1 - bs) * us))) _ us :=
    (((((hasDerivAt_id' _).const_mul bs).const_add ds).exp.const_add 1).log (by positivity)).fun_sub (((((hasDerivAt_id' _).const_mul (1 - bs)).const_sub ds).exp.const_add 1).log (by positivity))
  rw [hder.deriv]
  simp only [Real.exp_add, Real.exp_sub, Real.exp_neg]
  field_simp
  ring

/-- At zero bias, the derivative of the thermal differential conductance with respect to us is 2·bs − 1 times the product of the equilibrium probabilities that a state at the subband edge is occupied and that it is empty. -/
theorem thermal_conductance_slope_at_zero_bias (bs ds : ℝ) (hbs : 0 < bs) (hds : 0 < ds) :
    deriv (fun us ↦ bs / (1 + exp (-(ds + bs * us))) + (1 - bs) / (1 + exp (-(ds - (1 - bs) * us)))) 0 = (2 * bs - 1) * exp (-ds) / (1 + exp (-ds)) ^ 2 := by
  have hder : HasDerivAt (fun us ↦ bs / (1 + exp (-(ds + bs * us))) + (1 - bs) / (1 + exp (-(ds - (1 - bs) * us)))) _ 0 :=
    ((hasDerivAt_const _ bs).fun_div ((((hasDerivAt_id' _).const_mul bs).const_add ds).fun_neg.exp.const_add 1) (by positivity)).fun_add ((hasDerivAt_const _ (1 - bs)).fun_div ((((hasDerivAt_id' _).const_mul (1 - bs)).const_sub ds).fun_neg.exp.const_add 1) (by positivity))
  rw [hder.deriv]
  ring

end CurrentAndConductanceOfABreakdown
